import Mathlib

/-!
# Steps toward the logarithmic hyperfine splitting of two bound fermions

Two distinct point fermions of masses m1, m2 are bound by the potential −a/r (a=Zα, ħ=c=1) in an S state ψ with principal quantum number n. Their hyperfine splitting contains the logarithm L=ln(1/a), arising from 1/r terms in radial integrands. The reduced mass is mr or mu; xx=mr²/(m1·m2); rho=|ψ(0)|².

The Breit Hamiltonian and the perturbation formulas are premises. The Fermi term gF·σ₁·σ₂·δ(r) gives the first-order triplet-minus-singlet splitting EFer. To logarithmic accuracy, the spin-independent part acts as gs·δ(r)+ws/r² and adds ψ(0)·Bs·ln(mr·a·r) to ψ. T1 is the coefficient of σ₁·σ₂ in the logarithmic second-order cross term of these two parts, and Wu=gF·rho·a²·L is an energy unit. The tensor term a·S₁₂/(4·m1·m2·r³), with S₁₂ the spin tensor operator, adds ψ(0)·a·S₁₂·f(r)/(4·m1·m2) to ψ, which defines the radial function f. The variable w is the strength of a general perturbation w/r².
-/

open Real

namespace StepsTowardTheLogarithmicHyperfineSplitting

/-- The squared reduced mass times 1/m1² + 1/m2² equals 1 − 2·xx. -/
theorem inverse_square_masses_in_recoil_parameter (m1 m2 mr xx : ℝ) (hm1 : 0 < m1) (hm2 : 0 < m2) (emr : mr = m1 * m2 / (m1 + m2))
    (exx : xx = mr ^ 2 / (m1 * m2)) :
    mr ^ 2 * (1 / m1 ^ 2 + 1 / m2 ^ 2) = 1 - 2 * xx := by
  subst exx emr
  field_simp
  ring

/-- The cubed reduced mass times 1/m1³ + 1/m2³ equals 1 − 3·xx. -/
theorem inverse_cube_masses_in_recoil_parameter (m1 m2 mr xx : ℝ) (hm1 : 0 < m1) (hm2 : 0 < m2) (emr : mr = m1 * m2 / (m1 + m2))
    (exx : xx = mr ^ 2 / (m1 * m2)) :
    mr ^ 3 * (1 / m1 ^ 3 + 1 / m2 ^ 3) = 1 - 3 * xx := by
  subst exx emr
  field_simp
  ring

/-- With the Fermi coupling gF and the nS density at the origin rho, the splitting 4·gF·rho equals 8·mr³·a⁴/(3·m1·m2·n³). -/
theorem fermi_splitting_closed_form (a m1 m2 n gF mr rho EFer : ℝ) (ha : 0 < a) (hm1 : 0 < m1) (hm2 : 0 < m2) (hn : 0 < n)
    (egF : gF = 2 * π * a / (3 * m1 * m2)) (emr : mr = m1 * m2 / (m1 + m2))
    (erho : rho = mr ^ 3 * a ^ 3 / (π * n ^ 3)) (eEFer : EFer = 4 * gF * rho) :
    EFer = 8 * mr ^ 3 * a ^ 4 / (3 * m1 * m2 * n ^ 3) := by
  subst eEFer erho emr egF
  field_simp
  ring

/-- The expression (√(1 + 8·mu·w) − 1)/2, the power of r in an S wave near the origin under a perturbation w/r², has derivative 2·mu with respect to w at w = 0. -/
theorem inverse_square_exponent_has_slope_two_mu (mu : ℝ) (hmu : 0 < mu) :
    deriv (fun w ↦ (√(1 + 8 * mu * w) - 1) / 2) 0 = 2 * mu := by
  have hder : HasDerivAt (fun w ↦ (√(1 + 8 * mu * w) - 1) / 2) _ 0 :=
    (((((hasDerivAt_id' _).const_mul (8 * mu)).const_add 1).sqrt (by positivity)).sub_const 1).div_const 2
  rw [hder.deriv]
  simp
  ring

/-- The coefficient ws of 1/r² from the spin-independent Breit terms simplifies to −a²·(1 + xx)/(2·mr). -/
theorem spin_independent_inverse_square_coefficient (a m1 m2 mr ws xx : ℝ) (ha : 0 < a) (hm1 : 0 < m1) (hm2 : 0 < m2)
    (emr : mr = m1 * m2 / (m1 + m2))
    (ews : ws = (-(1 / m1 ^ 3 + 1 / m2 ^ 3)) * mr ^ 2 * a ^ 2 / 2 - 2 * mr * a ^ 2 / (m1 * m2))
    (exx : xx = mr ^ 2 / (m1 * m2)) :
    ws = (-a ^ 2) * (1 + xx) / (2 * mr) := by
  subst exx ews emr
  field_simp
  ring

/-- The coefficient gs of δ(r) from the spin-independent Breit terms simplifies to π·a·(1 + 2·xx)/(2·mr²). -/
theorem spin_independent_contact_coefficient (a m1 m2 gs mr xx : ℝ) (ha : 0 < a) (hm1 : 0 < m1) (hm2 : 0 < m2)
    (egs : gs = π * a * (1 / m1 ^ 2 + 1 / m2 ^ 2) / 2 + 2 * π * a / (m1 * m2))
    (emr : mr = m1 * m2 / (m1 + m2)) (exx : xx = mr ^ 2 / (m1 * m2)) :
    gs = π * a * (1 + 2 * xx) / (2 * mr ^ 2) := by
  subst exx emr egs
  field_simp
  ring

/-- The coefficient Bs = 2·mr·ws + mr²·a·gs/π of the logarithm in the wave function equals −a²/2, whatever the two masses. -/
theorem wave_function_log_coefficient_is_mass_independent (a m1 m2 gs mr ws Bs : ℝ) (ha : 0 < a) (hm1 : 0 < m1) (hm2 : 0 < m2)
    (egs : gs = π * a * (1 / m1 ^ 2 + 1 / m2 ^ 2) / 2 + 2 * π * a / (m1 * m2))
    (emr : mr = m1 * m2 / (m1 + m2))
    (ews : ws = (-(1 / m1 ^ 3 + 1 / m2 ^ 3)) * mr ^ 2 * a ^ 2 / 2 - 2 * mr * a ^ 2 / (m1 * m2))
    (eBs : Bs = 2 * mr * ws + mr ^ 2 * a * gs / π) :
    Bs = (-a ^ 2) / 2 := by
  subst eBs ews emr egs
  field_simp
  ring

/-- The cross term T1 = −2·gF·rho·Bs·L of the Fermi contact term with the spin-independent Breit terms equals the unit Wu. -/
theorem fermi_spin_independent_cross_term_is_one_unit (a m1 m2 n L gs mr ws Bs gF rho T1 Wu : ℝ) (ha : 0 < a) (hm1 : 0 < m1) (hm2 : 0 < m2)
    (hn : 0 < n) (hL : 0 < L)
    (egs : gs = π * a * (1 / m1 ^ 2 + 1 / m2 ^ 2) / 2 + 2 * π * a / (m1 * m2))
    (emr : mr = m1 * m2 / (m1 + m2))
    (ews : ws = (-(1 / m1 ^ 3 + 1 / m2 ^ 3)) * mr ^ 2 * a ^ 2 / 2 - 2 * mr * a ^ 2 / (m1 * m2))
    (eBs : Bs = 2 * mr * ws + mr ^ 2 * a * gs / π) (egF : gF = 2 * π * a / (3 * m1 * m2))
    (erho : rho = mr ^ 3 * a ^ 3 / (π * n ^ 3)) (eT1 : T1 = (-2) * gF * rho * Bs * L)
    (eWu : Wu = gF * rho * a ^ 2 * L) :
    T1 = Wu := by
  subst eWu eT1 erho egF eBs ews emr egs
  field_simp
  ring

/-- For r·f(r) = exp(−mu·a·r)·(−mu/3 − mu²·a·r/9), the derivative with respect to r at r = 0, which is the constant term of f, equals 2·mu²·a/9. -/
theorem tensor_radial_function_constant_term (mu a : ℝ) (hmu : 0 < mu) (ha : 0 < a) :
    deriv (fun r ↦ exp ((-mu) * a * r) * ((-mu) / 3 - mu ^ 2 * a * r / 9)) 0 = 2 * mu ^ 2 * a / 9 := by
  have hder : HasDerivAt (fun r ↦ exp ((-mu) * a * r) * ((-mu) / 3 - mu ^ 2 * a * r / 9)) _ 0 :=
    ((hasDerivAt_id' _).const_mul ((-mu) * a)).exp.fun_mul ((((hasDerivAt_id' _).const_mul (mu ^ 2 * a)).div_const 9).const_sub ((-mu) / 3))
  rw [hder.deriv]
  simp
  ring

/-- For r·f(r) = exp(−mu·a·r)·(−mu/3 − mu²·a·r/9), the derivative of 4π·exp(−mu·a·r)·r·f(r) at r = 0 is 20π·mu²·a/9. This is the coefficient of 1/r in the radial integrand of ∫d³r r⁻³·exp(−mu·a·r)·f(r), which enters the second-order tensor energy. -/
theorem tensor_second_order_log_coefficient (mu a : ℝ) (hmu : 0 < mu) (ha : 0 < a) :
    deriv (fun r ↦ 4 * π * exp ((-mu) * a * r) * (exp ((-mu) * a * r) * ((-mu) / 3 - mu ^ 2 * a * r / 9))) 0 = 20 * π * mu ^ 2 * a / 9 := by
  have hder : HasDerivAt (fun r ↦ 4 * π * exp ((-mu) * a * r) * (exp ((-mu) * a * r) * ((-mu) / 3 - mu ^ 2 * a * r / 9))) _ 0 :=
    (((hasDerivAt_id' _).const_mul ((-mu) * a)).exp.const_mul (4 * π)).fun_mul (((hasDerivAt_id' _).const_mul ((-mu) * a)).exp.fun_mul ((((hasDerivAt_id' _).const_mul (mu ^ 2 * a)).div_const 9).const_sub ((-mu) / 3)))
  rw [hder.deriv]
  simp
  ring

/-- The derivative of 4π·exp(−2·mu·a·r) at r = 0 is −8π·mu·a. This is the coefficient of 1/r in the radial integrand of ⟨r⁻⁴⟩/|ψ(0)|² for the 1S state. -/
theorem inverse_fourth_power_log_coefficient_1s (mu a : ℝ) (hmu : 0 < mu) (ha : 0 < a) :
    deriv (fun r ↦ 4 * π * exp ((-2) * mu * a * r)) 0 = (-8) * π * mu * a := by
  have hder : HasDerivAt (fun r ↦ 4 * π * exp ((-2) * mu * a * r)) _ 0 :=
    ((hasDerivAt_id' _).const_mul ((-2) * mu * a)).exp.const_mul (4 * π)
  rw [hder.deriv]
  simp
  ring

/-- The derivative of 4π·(1 − mu·a·r/2)²·exp(−mu·a·r) at r = 0 is −8π·mu·a. This is the coefficient of 1/r in the radial integrand of ⟨r⁻⁴⟩/|ψ(0)|² for the 2S state. -/
theorem inverse_fourth_power_log_coefficient_2s (mu a : ℝ) (hmu : 0 < mu) (ha : 0 < a) :
    deriv (fun r ↦ 4 * π * (1 - mu * a * r / 2) ^ 2 * exp ((-mu) * a * r)) 0 = (-8) * π * mu * a := by
  have hder : HasDerivAt (fun r ↦ 4 * π * (1 - mu * a * r / 2) ^ 2 * exp ((-mu) * a * r)) _ 0 :=
    ((((((hasDerivAt_id' _).const_mul (mu * a)).div_const 2).const_sub 1).fun_pow 2).const_mul (4 * π)).fun_mul ((hasDerivAt_id' _).const_mul ((-mu) * a)).exp
  rw [hder.deriv]
  simp
  ring

end StepsTowardTheLogarithmicHyperfineSplitting
